import Mathlib

/-!
# Damped collective Rabi oscillation under full Rydberg blockade

N identical two-level emitters start in the ground state and are driven resonantly to a Rydberg state with Rabi frequency Ω. Each excitation decays independently, without extra dephasing. Full blockade confines the dynamics to the ground state and the symmetric singly excited state, coupled with collective Rabi frequency √N·Ω.

In the theorems, t is time, G is the population decay rate Γ, O2 is the squared collective Rabi frequency NΩ², and w is the damped angular frequency √(NΩ² − Γ²/16), with √N·Ω > Γ/4. Thus O2 = w² + G²/16. The probability of the singly excited state, obtained from the Lindblad equation and taken as given here, is

P(t) = O2/(2·O2 + G²) · [1 − exp(−3Gt/4)·(cos(wt) + 3G·sin(wt)/(4w))].

The theorems write out this expression with w² + G²/16 in place of O2.
-/

open Real

namespace DampedCollectiveRabiOscillationUnderFull

/-- The expression for the excitation probability P(t) vanishes at t = 0. -/
theorem excitation_probability_initially_zero (w G : ℝ) (hw : 0 < w) (hG : 0 < G) :
    (w ^ 2 + G ^ 2 / 16) / (2 * (w ^ 2 + G ^ 2 / 16) + G ^ 2) * (1 - exp ((-3) * G * 0 / 4) * (cos (w * 0) + 3 * G * sin (w * 0) / (4 * w))) = 0 := by
  norm_num

/-- For t > 0, the time derivative of the excitation probability P(t) is the damped sine O2·exp(−3Gt/4)·sin(wt)/(2w), where O2 = w² + G²/16 is the squared collective Rabi frequency. -/
theorem excitation_probability_derivative_is_damped_sine (t w G O2 : ℝ) (ht : 0 < t) (hw : 0 < w) (hG : 0 < G) (eO2 : O2 = w ^ 2 + G ^ 2 / 16) :
    deriv (fun t ↦ (w ^ 2 + G ^ 2 / 16) / (2 * (w ^ 2 + G ^ 2 / 16) + G ^ 2) * (1 - exp ((-3) * G * t / 4) * (cos (w * t) + 3 * G * sin (w * t) / (4 * w)))) t = O2 * exp ((-3) * G * t / 4) * sin (w * t) / (2 * w) := by
  subst eO2
  have hder : HasDerivAt (fun t ↦ (w ^ 2 + G ^ 2 / 16) / (2 * (w ^ 2 + G ^ 2 / 16) + G ^ 2) * (1 - exp ((-3) * G * t / 4) * (cos (w * t) + 3 * G * sin (w * t) / (4 * w)))) _ t :=
    (((((hasDerivAt_id' _).const_mul ((-3) * G)).div_const 4).exp.fun_mul (((hasDerivAt_id' _).const_mul w).cos.fun_add ((((hasDerivAt_id' _).const_mul w).sin.const_mul (3 * G)).div_const (4 * w)))).const_sub 1).const_mul ((w ^ 2 + G ^ 2 / 16) / (2 * (w ^ 2 + G ^ 2 / 16) + G ^ 2))
  rw [hder.deriv]
  field_simp
  ring

end DampedCollectiveRabiOscillationUnderFull
